import Mathlib

/-!
# Return current in a conducting plane beneath a thin wire

A thin straight wire at horizontal position 0 and height y = d > 0 carries an alternating current I above a non-magnetic conductor filling y < 0. Fields are uniform along the wire, and displacement current is neglected. Here x is the horizontal distance from the wire and y the vertical coordinate. In the high-frequency limit, where the skin depth is negligible against d, the vector potential above the plane (the wire's own plus the reflected part), divided by μ₀I, is ln[(x² + (y + d)²)/(x² + (y − d)²)]/(4π). The return surface current density divided by I is then d/(π(x² + d²)). The fraction of the return current flowing within the distance a on either side of the line beneath the wire is (2/π) arctan(a/d), so a is the half-width of that strip.
-/

open Real

namespace ReturnCurrentInAConductingPlane

/-- For x > 0 and d > 0, the derivative with respect to y of the scaled vector potential ln[(x² + (y + d)²)/(x² + (y − d)²)]/(4π) at the surface y = 0 equals d/(π(x² + d²)), the high-frequency return current density per unit wire current. -/
theorem potential_normal_derivative_eq_return_current_profile (x d : ℝ) (hx : 0 < x) (hd : 0 < d) (hne : x ^ 2 + (0 - d) ^ 2 ≠ 0) :
    deriv (fun y ↦ log ((x ^ 2 + (y + d) ^ 2) / (x ^ 2 + (y - d) ^ 2)) / (4 * π)) 0 = d / (π * (x ^ 2 + d ^ 2)) := by
  have hder : HasDerivAt (fun y ↦ log ((x ^ 2 + (y + d) ^ 2) / (x ^ 2 + (y - d) ^ 2)) / (4 * π)) _ 0 :=
    ((((((hasDerivAt_id' _).add_const d).fun_pow 2).const_add (x ^ 2)).fun_div ((((hasDerivAt_id' _).sub_const d).fun_pow 2).const_add (x ^ 2)) (by positivity)).log (by positivity)).div_const (4 * π)
  rw [hder.deriv]
  field_simp
  ring

/-- At fixed half-width a > 0, the derivative of the high-frequency return fraction (2/π) arctan(a/d) with respect to the wire height d > 0 equals −2a/(π(a² + d²)). -/
theorem return_fraction_derivative_wrt_wire_height (a d : ℝ) (ha : 0 < a) (hd : 0 < d) :
    deriv (fun d ↦ 2 * arctan (a / d) / π) d = (-2) * a / (π * (a ^ 2 + d ^ 2)) := by
  have hder : HasDerivAt (fun d ↦ 2 * arctan (a / d) / π) _ d :=
    (((hasDerivAt_const _ a).fun_div (hasDerivAt_id' _) (by positivity)).arctan.const_mul 2).div_const π
  rw [hder.deriv]
  field_simp
  ring

end ReturnCurrentInAConductingPlane
